import Mathlib

/-!
# Capture and emission barriers of a hole trap under a level shift

A border trap in a gate oxide captures a hole from the transistor channel and emits it again. Along a dimensionless lattice coordinate u, with u = 0 at the relaxed neutral trap and u = 1 at the relaxed charged trap, the total energies are modelled as parabolas of equal curvature: Er·u² for the neutral state and D + Er·(u − 1)² for the charged state. Er > 0 is the relaxation energy, and D is the energy of the charged minimum minus that of the neutral minimum. ux = (Er + D)/(2·Er) is the coordinate where the curves cross, and dl is a change of D at fixed Er. The barriers are the heights of the crossing above the two minima: (Er + D)²/(4·Er) for capture and (Er − D)²/(4·Er) for emission.
-/

open Real

namespace CaptureAndEmissionBarriersOfA

/-- At the coordinate ux, the neutral and the charged state have the same total energy. -/
theorem neutral_and_charged_energies_equal_at_ux (Er D ux : ℝ) (hEr : 0 < Er) (eux : ux = (Er + D) / (2 * Er)) :
    Er * ux ^ 2 = D + Er * (ux - 1) ^ 2 := by
  subst eux
  field_simp
  ring

/-- When the charged curve is shifted by dl and the neutral curve stays in place, the charged energy minus the neutral energy at the old crossing coordinate ux is dl. -/
theorem gap_at_old_crossing_eq_level_shift (Er D dl ux : ℝ) (hEr : 0 < Er) (eux : ux = (Er + D) / (2 * Er)) :
    D + dl + Er * (ux - 1) ^ 2 - Er * ux ^ 2 = dl := by
  subst eux
  field_simp
  ring

/-- The energy on the neutral curve at ux, measured from the charged minimum, is (Er − D)²/(4·Er). -/
theorem emission_barrier_from_crossing_energy (Er D ux : ℝ) (hEr : 0 < Er) (eux : ux = (Er + D) / (2 * Er)) :
    Er * ux ^ 2 - D = (Er - D) ^ 2 / (4 * Er) := by
  subst eux
  field_simp
  ring

/-- The derivative of the capture barrier with respect to D is (1 + D/Er)/2, which is the crossing coordinate. -/
theorem deriv_capture_barrier_wrt_energy_difference (Er D : ℝ) (hEr : 0 < Er) :
    deriv (fun D ↦ (Er + D) ^ 2 / (4 * Er)) D = (1 + D / Er) / 2 := by
  have hder : HasDerivAt (fun D ↦ (Er + D) ^ 2 / (4 * Er)) _ D :=
    (((hasDerivAt_id' _).const_add Er).fun_pow 2).div_const (4 * Er)
  rw [hder.deriv]
  field_simp
  ring

/-- The derivative of the emission barrier with respect to D is −(1 − D/Er)/2, which is minus the distance in u from the crossing to the charged minimum at u = 1 when D ≤ Er. -/
theorem deriv_emission_barrier_wrt_energy_difference (Er D : ℝ) (hEr : 0 < Er) :
    deriv (fun D ↦ (Er - D) ^ 2 / (4 * Er)) D = (-(1 - D / Er)) / 2 := by
  have hder : HasDerivAt (fun D ↦ (Er - D) ^ 2 / (4 * Er)) _ D :=
    (((hasDerivAt_id' _).const_sub Er).fun_pow 2).div_const (4 * Er)
  rw [hder.deriv]
  field_simp
  ring

/-- When D changes to D + dl, the capture barrier changes by dl times the crossing coordinate at the mean energy difference D + dl/2. -/
theorem capture_barrier_change_for_finite_shift (Er D dl : ℝ) (hEr : 0 < Er) :
    (Er + D + dl) ^ 2 / (4 * Er) - (Er + D) ^ 2 / (4 * Er) = dl * (1 + (D + dl / 2) / Er) / 2 := by
  field_simp
  ring

/-- When D changes to D + dl, the emission barrier changes by −dl times one minus the crossing coordinate at the mean energy difference D + dl/2. -/
theorem emission_barrier_change_for_finite_shift (Er D dl : ℝ) (hEr : 0 < Er) :
    (Er - D - dl) ^ 2 / (4 * Er) - (Er - D) ^ 2 / (4 * Er) = (-dl) * (1 - (D + dl / 2) / Er) / 2 := by
  field_simp
  ring

end CaptureAndEmissionBarriersOfA
